import Mathlib

/-!
# Critical radius and barrier of a through-film polymorphic nucleus

A flat film of thickness hh transforms at constant temperature from phase α to phase β of the same composition. The nucleus is a cylinder of β, of radius r, that spans the film. Conversion releases the free energy gg per unit volume, the side wall costs ss per unit area, and the top and bottom interfaces together cost an extra dd per unit film area. These quantities are positive, and gg, ss and dd are independent of hh and r. Relative to the untransformed film, the free energy is ΔG = −πr²(hh·gg − dd) + 2πr·hh·ss, also written Gr. For films above the threshold thickness dd/gg, rs = hh·ss/(hh·gg − dd) is the critical radius, Gb = π·hh²·ss²/(hh·gg − dd) is the nucleation barrier, and Gm = 4π·dd·ss²/gg² is its lowest value over thickness. The reduced thickness x is hh divided by dd/gg.
-/

open Real

namespace CriticalRadiusAndBarrierOfA

/-- The derivative of the free energy ΔG with respect to the radius r is 2π[hh·ss − r(hh·gg − dd)]. -/
theorem free_energy_slope_in_radius (r hh gg dd ss : ℝ) (hr : 0 < r) (hhh : 0 < hh) (hgg : 0 < gg) (hdd : 0 < dd)
    (hss : 0 < ss) :
    deriv (fun r ↦ (-π) * r ^ 2 * (hh * gg - dd) + 2 * π * r * hh * ss) r = 2 * π * (hh * ss - r * (hh * gg - dd)) := by
  have hder : HasDerivAt (fun r ↦ (-π) * r ^ 2 * (hh * gg - dd) + 2 * π * r * hh * ss) _ r :=
    ((((hasDerivAt_id' _).fun_pow 2).const_mul (-π)).mul_const (hh * gg - dd)).fun_add ((((hasDerivAt_id' _).const_mul (2 * π)).mul_const hh).mul_const ss)
  rw [hder.deriv]
  ring

/-- At the threshold thickness dd/gg, the free energy of a nucleus of radius r equals its wall energy alone, 2πr·ss·dd/gg. -/
theorem free_energy_at_threshold_is_wall_energy (r gg dd ss : ℝ) (hr : 0 < r) (hgg : 0 < gg) (hdd : 0 < dd) (hss : 0 < ss) :
    (-π) * r ^ 2 * (dd / gg * gg - dd) + 2 * π * r * (dd / gg) * ss = 2 * π * r * ss * dd / gg := by
  field_simp
  ring

/-- For hh·gg ≠ dd, the derivative of ΔG with respect to the radius vanishes at r = rs. -/
theorem free_energy_stationary_at_critical_radius (hh gg dd ss rs : ℝ) (hhh : 0 < hh) (hgg : 0 < gg) (hdd : 0 < dd) (hss : 0 < ss)
    (hne : hh * gg - dd ≠ 0) (ers : rs = hh * ss / (hh * gg - dd)) :
    deriv (fun r ↦ (-π) * r ^ 2 * (hh * gg - dd) + 2 * π * r * hh * ss) rs = 0 := by
  subst ers
  have hder : HasDerivAt (fun r ↦ (-π) * r ^ 2 * (hh * gg - dd) + 2 * π * r * hh * ss) _ (hh * ss / (hh * gg - dd)) :=
    ((((hasDerivAt_id' _).fun_pow 2).const_mul (-π)).mul_const (hh * gg - dd)).fun_add ((((hasDerivAt_id' _).const_mul (2 * π)).mul_const hh).mul_const ss)
  rw [hder.deriv]
  grind

/-- For hh·gg ≠ dd, the free energy at r = rs equals Gb = π·hh²·ss²/(hh·gg − dd). -/
theorem free_energy_at_critical_radius_eq_barrier (hh gg dd ss Gb rs : ℝ) (hhh : 0 < hh) (hgg : 0 < gg) (hdd : 0 < dd) (hss : 0 < ss)
    (hne : hh * gg - dd ≠ 0) (eGb : Gb = π * hh ^ 2 * ss ^ 2 / (hh * gg - dd))
    (ers : rs = hh * ss / (hh * gg - dd)) :
    (-π) * rs ^ 2 * (hh * gg - dd) + 2 * π * rs * hh * ss = Gb := by
  subst ers eGb
  field_simp
  ring

/-- For hh·gg ≠ dd, Gb equals π·rs·hh·ss, half the wall term of ΔG at r = rs. -/
theorem barrier_eq_half_critical_wall_energy (hh gg dd ss Gb rs : ℝ) (hhh : 0 < hh) (hgg : 0 < gg) (hdd : 0 < dd) (hss : 0 < ss)
    (hne : hh * gg - dd ≠ 0) (eGb : Gb = π * hh ^ 2 * ss ^ 2 / (hh * gg - dd))
    (ers : rs = hh * ss / (hh * gg - dd)) :
    π * rs * hh * ss = Gb := by
  subst ers eGb
  ring

/-- For hh·gg ≠ dd, the free energy at radius r can be written as Gb − π(hh·gg − dd)(r − rs)². -/
theorem free_energy_parabola_about_critical_radius (r hh gg dd ss Gb Gr rs : ℝ) (hr : 0 < r) (hhh : 0 < hh) (hgg : 0 < gg) (hdd : 0 < dd)
    (hss : 0 < ss) (hne : hh * gg - dd ≠ 0) (eGb : Gb = π * hh ^ 2 * ss ^ 2 / (hh * gg - dd))
    (eGr : Gr = (-π) * r ^ 2 * (hh * gg - dd) + 2 * π * r * hh * ss)
    (ers : rs = hh * ss / (hh * gg - dd)) :
    Gb - π * (hh * gg - dd) * (r - rs) ^ 2 = Gr := by
  subst ers eGr eGb
  field_simp
  ring

/-- For hh·gg ≠ dd, the free energy ΔG is zero at r = 2·rs. -/
theorem free_energy_zero_at_twice_critical_radius (hh gg dd ss rs : ℝ) (hhh : 0 < hh) (hgg : 0 < gg) (hdd : 0 < dd) (hss : 0 < ss)
    (hne : hh * gg - dd ≠ 0) (ers : rs = hh * ss / (hh * gg - dd)) :
    (-π) * (2 * rs) ^ 2 * (hh * gg - dd) + 2 * π * (2 * rs) * hh * ss = 0 := by
  subst ers
  field_simp
  ring

/-- At fixed gg, ss and dd, and for hh·gg ≠ dd, the derivative of the barrier expression with respect to the thickness hh is π·ss²·hh(hh·gg − 2dd)/(hh·gg − dd)². -/
theorem barrier_slope_in_thickness (hh gg dd ss : ℝ) (hhh : 0 < hh) (hgg : 0 < gg) (hdd : 0 < dd) (hss : 0 < ss)
    (hne : hh * gg - dd ≠ 0) (hne1 : (hh * gg - dd) ^ 2 ≠ 0) :
    deriv (fun hh ↦ π * hh ^ 2 * ss ^ 2 / (hh * gg - dd)) hh = π * ss ^ 2 * hh * (hh * gg - 2 * dd) / (hh * gg - dd) ^ 2 := by
  have hder : HasDerivAt (fun hh ↦ π * hh ^ 2 * ss ^ 2 / (hh * gg - dd)) _ hh :=
    ((((hasDerivAt_id' _).fun_pow 2).const_mul π).mul_const (ss ^ 2)).fun_div (((hasDerivAt_id' _).mul_const gg).sub_const dd) hne
  rw [hder.deriv]
  ring

/-- At the thickness 2dd/gg, twice the threshold, the barrier equals Gm = 4π·dd·ss²/gg². -/
theorem barrier_at_twice_threshold_thickness (gg dd ss Gm : ℝ) (hgg : 0 < gg) (hdd : 0 < dd) (hss : 0 < ss)
    (hne : 2 * dd / gg * gg - dd ≠ 0) (eGm : Gm = 4 * π * dd * ss ^ 2 / gg ^ 2) :
    π * (2 * dd / gg) ^ 2 * ss ^ 2 / (2 * dd / gg * gg - dd) = Gm := by
  subst eGm
  field_simp
  ring

/-- At the thickness 2dd/gg, the critical radius equals 2ss/gg. -/
theorem critical_radius_at_twice_threshold_thickness (gg dd ss : ℝ) (hgg : 0 < gg) (hdd : 0 < dd) (hss : 0 < ss)
    (hne : 2 * dd / gg * gg - dd ≠ 0) :
    2 * dd / gg * ss / (2 * dd / gg * gg - dd) = 2 * ss / gg := by
  field_simp
  ring

/-- At the thickness x·dd/gg, with x > 0 and x ≠ 1, the barrier expression divided by Gm equals x²/[4(x − 1)], which depends on x alone. -/
theorem barrier_ratio_in_reduced_thickness (gg dd ss x Gm : ℝ) (hgg : 0 < gg) (hdd : 0 < dd) (hss : 0 < ss) (hx : 0 < x)
    (hne : x * dd / gg * gg - dd ≠ 0) (hne1 : 4 * (x - 1) ≠ 0)
    (eGm : Gm = 4 * π * dd * ss ^ 2 / gg ^ 2) :
    π * (x * dd / gg) ^ 2 * ss ^ 2 / (x * dd / gg * gg - dd) / Gm = x ^ 2 / (4 * (x - 1)) := by
  subst eGm
  field_simp

/-- At the thickness x·dd/gg, with x > 0 and x ≠ 1, the expression for the critical radius equals (ss/gg)·x/(x − 1). -/
theorem critical_radius_in_reduced_thickness (gg dd ss x : ℝ) (hgg : 0 < gg) (hdd : 0 < dd) (hss : 0 < ss) (hx : 0 < x)
    (hne : x * dd / gg * gg - dd ≠ 0) (hne1 : x - 1 ≠ 0) :
    x * dd / gg * ss / (x * dd / gg * gg - dd) = ss / gg * x / (x - 1) := by
  field_simp

end CriticalRadiusAndBarrierOfA
